import Mathlib

/-!
# Gravitational Potential and Fermi Occupation in Thermal Transport

Electrons on a chain carry heat. A weak static field, the dimensionless gravitational potential p, couples to the site energies measured from the chemical potential. The equilibrium state with this field is read as a local state with temperature TT/(1 + p), where TT is the temperature without the field.

The heat carried also depends on how the occupations of the one-electron states fluctuate. Here e1 is the energy of a state, m the chemical potential (both taken positive), b = 1/(k_B T) the inverse temperature with Boltzmann constant k_B and temperature T, and fe the Fermi function at e1, the mean occupation of the state.
-/

open Real

namespace GravitationalPotentialAndFermiOccupationIn

/-- At zero gravitational potential, the derivative of the logarithm of the local temperature with respect to the potential is −1. -/
theorem deriv_log_local_temperature_at_zero_potential (TT : ℝ) (hTT : 0 < TT) :
    deriv (fun p ↦ log (TT / (1 + p))) 0 = -1 := by
  have hder : HasDerivAt (fun p ↦ log (TT / (1 + p))) _ 0 :=
    ((hasDerivAt_const _ TT).fun_div ((hasDerivAt_id' _).const_add 1) (by positivity)).log (by positivity)
  rw [hder.deriv]
  field_simp
  ring

/-- The inverse temperature times fe (1 − fe), the variance of a state's occupation, equals minus the derivative of the Fermi function with respect to the state's energy. -/
theorem fermi_fluctuation_eq_neg_energy_deriv (m b e1 fe : ℝ) (hm : 0 < m) (hb : 0 < b) (he1 : 0 < e1)
    (efe : fe = 1 / (exp (b * (e1 - m)) + 1)) :
    b * fe * (1 - fe) = -deriv (fun e1 ↦ 1 / (exp (b * (e1 - m)) + 1)) e1 := by
  subst efe
  have hder : HasDerivAt (fun e1 ↦ 1 / (exp (b * (e1 - m)) + 1)) _ e1 :=
    (hasDerivAt_const _ 1).fun_div ((((hasDerivAt_id' _).sub_const m).const_mul b).exp.add_const 1) (by positivity)
  rw [hder.deriv]
  field_simp
  ring

end GravitationalPotentialAndFermiOccupationIn
